import Mathlib

/-!
# Free expansion of a Fermi gas released from a harmonic trap

An ideal Fermi gas, treated semiclassically, is in equilibrium in a harmonic trap, so occupation depends only on the energy. The trap is switched off suddenly and the particles fly freely for a time tt. Along one axis, a particle of mass ms1 with momentum p and final position x started at x − p·tt/ms1; w is that axis's angular trap frequency. The cloud's root-mean-square width along this axis is taken to be v·√(1/w² + tt²), where the root-mean-square velocity v is the same for all axes. For the aspect ratio (axial over radial width) of an axially symmetric trap, w is the axial and w2 the radial angular frequency. The theorems are algebraic identities, with all variables, including x and p, assumed positive.
-/

open Real

namespace FreeExpansionOfAFermiGas

/-- With b² = 1 + w²·tt², the kinetic plus trap energy along one axis, taken at the starting position x − p·tt/ms1, equals b²/(2·ms1) times the square of the shifted momentum p − ms1·w²·tt·x/b², plus the trap potential at x/b, ms1·w²·x²/(2b²). -/
theorem initial_energy_completed_square_in_momentum (x p w tt ms1 : ℝ) (hx : 0 < x) (hp : 0 < p) (hw : 0 < w) (htt : 0 < tt) (hms1 : 0 < ms1) :
    p ^ 2 / (2 * ms1) + ms1 * w ^ 2 * (x - p * tt / ms1) ^ 2 / 2 = (1 + w ^ 2 * tt ^ 2) / (2 * ms1) * (p - ms1 * w ^ 2 * tt * x / (1 + w ^ 2 * tt ^ 2)) ^ 2 + ms1 * w ^ 2 * x ^ 2 / (2 * (1 + w ^ 2 * tt ^ 2)) := by
  field_simp
  ring

/-- The squared aspect ratio after the flight, (1/w² + tt²)/(1/w2² + tt²), equals 1 + (1/w² − 1/w2²)/(1/w2² + tt²). -/
theorem squared_aspect_ratio_eq_one_add_anisotropy_term (w w2 tt : ℝ) (hw : 0 < w) (hw2 : 0 < w2) (htt : 0 < tt) :
    (1 / w ^ 2 + tt ^ 2) / (1 / w2 ^ 2 + tt ^ 2) = 1 + (1 / w ^ 2 - 1 / w2 ^ 2) / (1 / w2 ^ 2 + tt ^ 2) := by
  field_simp
  ring

end FreeExpansionOfAFermiGas
